import Mathlib

/-!
# Scale factor of the summed frequencies in a Lissajous frequency-modulated gyroscope

A vibratory gyroscope is modelled by two linear modes x and y of equal modal mass, coupled only by the Coriolis force, with angular gain k and constant rotation rate Ω. Both oscillate at once. Ideal loops hold their displacement amplitudes Xs and Ys constant; wx and wy are their natural angular frequencies. The ratio of the unperturbed velocity amplitudes is r = wx·Xs/(wy·Ys), and d = r − 1 is its mismatch.

To first order in Ω, the instantaneous angular frequencies of x and y shift by (k/r)Ω sin ψ and krΩ sin ψ, where ψ is the phase of y minus that of x. Their sum therefore has the scale factor S = k(r + 1/r), which equals 2k at r = 1. This expression is taken as given; the theorems are algebraic identities for S/k and the relative error S/(2k) − 1.
-/

open Real

namespace ScaleFactorOfTheSummedFrequencies

/-- For positive amplitudes and natural frequencies, S/k = r + 1/r equals Xs/Ys + Ys/Xs plus the frequency split wy − wx times Ys/(Xs·wx) − Xs/(Ys·wy). -/
theorem scale_factor_in_displacement_amplitudes (Xs Ys wx wy : ℝ) (hXs : 0 < Xs) (hYs : 0 < Ys) (hwx : 0 < wx) (hwy : 0 < wy) :
    wx * Xs / (wy * Ys) + wy * Ys / (wx * Xs) = Xs / Ys + Ys / Xs + (wy - wx) * (Ys / (Xs * wx) - Xs / (Ys * wy)) := by
  field_simp
  ring

/-- For a velocity amplitude ratio r = 1 + d with d > 0, the relative scale-factor error of the sum, (r + 1/r)/2 − 1, equals d²/(2(1 + d)). -/
theorem scale_factor_error_from_velocity_amplitude_mismatch (d : ℝ) (hd : 0 < d) :
    (1 + d + 1 / (1 + d)) / 2 - 1 = d ^ 2 / (2 * (1 + d)) := by
  field_simp
  ring

/-- For equal displacement amplitudes, where r = wx/wy with positive natural frequencies, the relative scale-factor error of the sum equals (wy − wx)²/(2·wx·wy). -/
theorem scale_factor_error_at_equal_displacement_amplitudes (wx wy : ℝ) (hwx : 0 < wx) (hwy : 0 < wy) :
    (wx / wy + wy / wx) / 2 - 1 = (wy - wx) ^ 2 / (2 * wx * wy) := by
  field_simp
  ring

end ScaleFactorOfTheSummedFrequencies
